import Mathlib

/-!
# Electric field at the edge and corner of a diffused p⁺n junction

A p⁺ region diffused through a rectangular window has a junction shaped as a quarter-cylinder along the window's edges and as an eighth of a sphere at its corners, both of radius rj. The p⁺ side is an equipotential. The n side has uniform donor density N and permittivity ε, and is fully depleted from rj out to the radius rd, where the field vanishes. The field is radial, and V is the total voltage across the depletion layer.

In the theorems, r is the distance from the cylinder's axis, a = qN/ε with q the elementary charge, and Ec is the magnitude of the cylinder's field at r. The ratio s = rd/rj is taken separately for each shape. The dimensionless voltages are fc = 2εV/(qN rj²) for the cylinder and fs = 3εV/(qN rj²) for the sphere; log is the natural logarithm.
-/

open Real

namespace ElectricFieldAtTheEdgeAnd

/-- The derivative of the cylinder's field magnitude with respect to r is −a − Ec/r. -/
theorem deriv_cylinder_field (r rd a Ec : ℝ) (hr : 0 < r) (hrd : 0 < rd) (ha : 0 < a)
    (eEc : Ec = a * (rd ^ 2 - r ^ 2) / (2 * r)) :
    deriv (fun r ↦ a * (rd ^ 2 - r ^ 2) / (2 * r)) r = (-a) - Ec / r := by
  subst eEc
  have hder : HasDerivAt (fun r ↦ a * (rd ^ 2 - r ^ 2) / (2 * r)) _ r :=
    ((((hasDerivAt_id' _).fun_pow 2).const_sub (rd ^ 2)).const_mul a).fun_div ((hasDerivAt_id' _).const_mul 2) (by positivity)
  rw [hder.deriv]
  field_simp
  ring

/-- The dimensionless voltage of the sphere, as a polynomial in s, factorizes into (s − 1)²(s + 1/2). -/
theorem sphere_voltage_factorization (s fs : ℝ) (hs : 0 < s) (efs : fs = s ^ 3 - 3 * s ^ 2 / 2 + 1 / 2) :
    fs = (s - 1) ^ 2 * (s + 1 / 2) := by
  subst efs
  ring

/-- In the corner's peak field, (V/rj)(s² + s + 1)/[(s − 1)(s + 1/2)], the numerator of the fraction minus its denominator is 3(s + 1)/2. -/
theorem sphere_peak_field_numerator_sub_denominator (s : ℝ) (hs : 0 < s) :
    s ^ 2 + s + 1 - (s - 1) * (s + 1 / 2) = 3 * (s + 1) / 2 := by
  ring

/-- The ratio of the cylinder's peak field to the approximation V/[rj (log s − 1/2)], minus 1, equals −log s/[s²(log s − 1/2) + 1/2]. -/
theorem cylinder_peak_field_relative_deviation (s fc : ℝ) (hs : 0 < s) (hne : fc ≠ 0) (hne1 : s ^ 2 * (log s - 1 / 2) + 1 / 2 ≠ 0)
    (efc : fc = s ^ 2 * log s - (s ^ 2 - 1) / 2) :
    (s ^ 2 - 1) * (log s - 1 / 2) / fc - 1 = (-log s) / (s ^ 2 * (log s - 1 / 2) + 1 / 2) := by
  subst efc
  grind

end ElectricFieldAtTheEdgeAnd
